import Mathlib

/-!
# Steady carrier density in an illuminated semiconductor and its dependence on surface recombination

A uniform semiconductor fills x ≥ 0 and steadily absorbs a photon flux N with absorption coefficient α, each photon creating one electron–hole pair. Pairs diffuse with ambipolar coefficient D and recombine with bulk lifetime τ and surface recombination velocity S, all constant. The excess density n obeys D n″ − n/τ + αN exp(−αx) = 0, with D n′(0) = S n(0) and n → 0 at large depth.

With diffusion length L = √(Dτ), the dimensionless variables are xi = x/L, a = αL and sr = SL/D. For a ≠ 1 the solution is n = (Nτ/L)·Fs, where the dimensionless density is

Fs = a/(1 − a²)·[exp(−a·xi) − (sr + a)/(sr + 1)·exp(−xi)].

The theorems take this expression as given and assume that a, sr and xi are positive and a ≠ 1.
-/

open Real

namespace SteadyCarrierDensityInAnIlluminated

/-- The dimensionless carrier density Fs equals a/(1 + a) times the sum of two terms: (exp(−a·xi) − exp(−xi))/(1 − a), which does not contain the surface recombination parameter sr, and exp(−xi)/(1 + sr). -/
theorem carrier_density_split_form (a sr xi Fs : ℝ) (ha : 0 < a) (hsr : 0 < sr) (hxi : 0 < xi) (hne : 1 - a ^ 2 ≠ 0)
    (hne1 : 1 - a ≠ 0)
    (eFs : Fs = a / (1 - a ^ 2) * (exp ((-a) * xi) - (sr + a) / (sr + 1) * exp (-xi))) :
    Fs = a / (1 + a) * ((exp ((-a) * xi) - exp (-xi)) / (1 - a) + exp (-xi) / (1 + sr)) := by
  subst eFs
  field_simp
  ring

/-- At fixed a and depth xi, the derivative of the dimensionless carrier density with respect to the surface recombination parameter sr is −a·exp(−xi)/((1 + a)(1 + sr)²). -/
theorem carrier_density_deriv_wrt_surface_recombination (a sr xi : ℝ) (ha : 0 < a) (hsr : 0 < sr) (hxi : 0 < xi) (hne : 1 - a ^ 2 ≠ 0) :
    deriv (fun sr ↦ a / (1 - a ^ 2) * (exp ((-a) * xi) - (sr + a) / (sr + 1) * exp (-xi))) sr = (-a) * exp (-xi) / ((1 + a) * (1 + sr) ^ 2) := by
  have hder : HasDerivAt (fun sr ↦ a / (1 - a ^ 2) * (exp ((-a) * xi) - (sr + a) / (sr + 1) * exp (-xi))) _ sr :=
    (((((hasDerivAt_id' _).add_const a).fun_div ((hasDerivAt_id' _).add_const 1) (by positivity)).mul_const (exp (-xi))).const_sub (exp ((-a) * xi))).const_mul (a / (1 - a ^ 2))
  rw [hder.deriv]
  field_simp
  ring

end SteadyCarrierDensityInAnIlluminated
